import Mathlib

/-!
# Spin-pairing energy of the 4f shell

Electron repulsion in the f shell is described by barycentres, mean energies weighted by numbers of states, without configuration mixing or spin–orbit coupling. At and As are the triplet and singlet barycentres of f², with 21 and 28 orbital functions (63 and 28 states). The spin-pairing parameter D0 is half their gap: As = At + 2·D0. The mean energy is At for a parallel-spin pair, Fbar = (21·At + 28·As)/49 for an opposite-spin pair, and (63·At + 28·As)/91 over all pair states. n counts the f electrons, and k = n − 7 those beyond the half-filled shell; both are treated as positive reals. Relative to the barycentre of fⁿ, the terms of spin S have their barycentre at D0·[3n(14 − n)/52 − S(S+1)]. This formula and the state counts are taken as given; the theorems verify algebraic steps.
-/

open Real

namespace SpinPairingEnergyOfTheF

/-- In f³, removing 35 quartet states of mean energy 3·At from the 147 states with M_S = 1/2, of mean energy At + 2·Fbar, leaves 112 doublet states of mean energy 3·At + D0·(15/4 − 3/4). The gap is D0 times the difference in S(S+1). -/
theorem f3_doublet_barycentre_above_quartet (D0 At As Fbar : ℝ) (hD0 : 0 < D0) (hAt : 0 < At) (eAs : As = At + 2 * D0)
    (eFbar : Fbar = (21 * At + 28 * As) / 49) :
    (147 * (At + 2 * Fbar) - 35 * 3 * At) / 112 = 3 * At + D0 * (15 / 4 - 3 / 4) := by
  subst eFbar eAs
  ring

/-- For S = n/2, the highest spin when n ≤ 7, the spin-pairing energy in units of D0, 3n(14 − n)/52 − S(S+1), equals −(4/13)·n(n − 1). -/
theorem highest_spin_pairing_energy_first_half (n : ℝ) (hn : 0 < n) :
    3 * n * (14 - n) / 52 - n * (n + 2) / 4 = (-4) * n * (n - 1) / 13 := by
  ring

/-- For S = (14 − n)/2, the highest spin when n ≥ 7, the spin-pairing energy in units of D0 equals the first-half expression −(4/13)·n(n − 1) plus 8(n − 7). -/
theorem highest_spin_pairing_energy_second_half (n : ℝ) (hn : 0 < n) :
    3 * n * (14 - n) / 52 - (14 - n) / 2 * ((14 - n) / 2 + 1) = (-4) * n * (n - 1) / 13 + 8 * (n - 7) := by
  ring

/-- For seven spin-up and k spin-down electrons, take the summed mean energies of the 21 + k(k − 1)/2 parallel-spin pairs and the 7k opposite-spin pairs, and subtract the configuration barycentre of all (7 + k)(6 + k)/2 pairs. The result is D0·[−(4/13)(7 + k)(6 + k) + 8k]. -/
theorem second_half_pairing_energy_from_pair_counting (k D0 At As Fbar : ℝ) (hk : 0 < k) (hD0 : 0 < D0) (hAt : 0 < At) (eAs : As = At + 2 * D0)
    (eFbar : Fbar = (21 * At + 28 * As) / 49) :
    21 * At + k * (k - 1) / 2 * At + 7 * k * Fbar - (7 + k) * (6 + k) / 2 * (63 * At + 28 * As) / 91 = D0 * ((-4) * (7 + k) * (6 + k) / 13 + 8 * k) := by
  subst eFbar eAs
  ring

end SpinPairingEnergyOfTheF
